import Mathlib

/-!
# Electron–phonon cooling of a clean metal: algebraic steps toward the fifth-power law

In a clean metal, degenerate electrons in a parabolic band at temperature Tₑ exchange energy with longitudinal phonons (ω = vₛq) through deformation-potential coupling, treated by Fermi's golden rule.

Here hbs is ħ, mes the band mass m, vss the sound velocity vₛ, Ds the deformation potential D, rhos the mass density ρ and Vs the volume V. The phonon, electron and Fermi wave numbers q, k and k_F are qs, ks and kfs. For electron energy ε and Fermi energy E_F, y = (ε − E_F)/(k_B Tₑ) and w = ħω/(k_B Tₑ).

Nq is a mode's phonon occupation and Nss its steady-state value. The electrons relax the occupation at the rate gs toward Nel, the Bose occupation at Tₑ. A bath relaxes it with time constant tb toward Nb, the Bose occupation at the bath temperature.
-/

open Real

namespace ElectronPhononCoolingOfAClean

/-- The squared electron–phonon matrix element, (Dq)² times the squared zero-point amplitude ħ/(2ρVvₛq), equals ħD²q/(2ρVvₛ). -/
theorem squared_matrix_element_linear_in_wave_number (hbs vss qs Ds rhos Vs : ℝ) (hhbs : 0 < hbs) (hvss : 0 < vss) (hqs : 0 < qs)
    (hDs : 0 < Ds) (hrhos : 0 < rhos) (hVs : 0 < Vs) :
    (Ds * qs) ^ 2 * hbs / (2 * rhos * Vs * vss * qs) = hbs * Ds ^ 2 * qs / (2 * rhos * Vs * vss) := by
  field_simp

/-- With f the Fermi function, the occupation factor for emission minus that for absorption equals f(ε) − f(ε + ħω) times the difference between the Bose occupation at the electron temperature, 1/(eʷ − 1), and Nq. -/
theorem emission_minus_absorption_factorizes (w Nq y : ℝ) (hw : 0 < w) (hNq : 0 < Nq) (hne : exp w - 1 ≠ 0) :
    1 / (exp (y + w) + 1) * (1 - 1 / (exp y + 1)) * (Nq + 1) - 1 / (exp y + 1) * (1 - 1 / (exp (y + w) + 1)) * Nq = (1 / (exp y + 1) - 1 / (exp (y + w) + 1)) * (1 / (exp w - 1) - Nq) := by
  simp only [Real.exp_add, Real.exp_sub, Real.exp_neg]
  field_simp
  ring

/-- At the occupation Nss = (gs·tb·Nel + Nb)/(1 + gs·tb), the electrons' net emission rate into the mode equals the mode's net rate of loss to the bath. -/
theorem steady_occupation_balances_emission_and_bath_loss (gs tb Nel Nb Nss : ℝ) (hgs : 0 < gs) (htb : 0 < tb) (hNel : 0 < Nel) (hNb : 0 < Nb)
    (eNss : Nss = (gs * tb * Nel + Nb) / (1 + gs * tb)) :
    gs * (Nel - Nss) = (Nss - Nb) / tb := by
  subst eNss
  field_simp
  ring

/-- At the steady-state occupation, the net emission rate is gs·(Nel − Nb), its value for a mode held at the bath temperature, divided by 1 + gs·tb. -/
theorem steady_net_emission_rate_with_bath (gs tb Nel Nb Nss : ℝ) (hgs : 0 < gs) (htb : 0 < tb) (hNel : 0 < Nel) (hNb : 0 < Nb)
    (eNss : Nss = (gs * tb * Nel + Nb) / (1 + gs * tb)) :
    gs * (Nel - Nss) = gs * (Nel - Nb) / (1 + gs * tb) := by
  subst eNss
  field_simp
  ring

/-- When the cosine of the angle between the electron and phonon wave vectors is set to (mvₛ/ħ − q/2)/k, the electron's energy gain on absorbing the phonon equals the phonon energy ħvₛq. -/
theorem absorption_angle_conserves_energy (hbs mes vss qs ks : ℝ) (hhbs : 0 < hbs) (hmes : 0 < mes) (hvss : 0 < vss) (hqs : 0 < qs)
    (hks : 0 < ks) :
    hbs ^ 2 * ks * qs * ((mes * vss / hbs - qs / 2) / ks) / mes + hbs ^ 2 * qs ^ 2 / (2 * mes) - hbs * vss * qs = 0 := by
  field_simp
  ring

/-- The absorption threshold ε₋ = (ħ²/2m)(q/2 − mvₛ/ħ)² and the energy ε₊ = (ħ²/2m)(q/2 + mvₛ/ħ)² differ by the phonon energy: ε₊ − ε₋ = ħvₛq. -/
theorem threshold_energies_differ_by_phonon_energy (hbs mes vss qs : ℝ) (hhbs : 0 < hbs) (hmes : 0 < mes) (hvss : 0 < vss) (hqs : 0 < qs) :
    hbs ^ 2 / (2 * mes) * ((qs / 2 + mes * vss / hbs) ^ 2 - (qs / 2 - mes * vss / hbs) ^ 2) = hbs * vss * qs := by
  field_simp
  ring

/-- The golden-rule product of 4π/ħ, the squared matrix element and the electronic phase-space factor Vm²vₛ/(4π²ħ³), taken for fully occupied states between ε₋ and ε₊, equals D²m²q/(2πρħ³). The volume and the sound velocity cancel from this relaxation rate. -/
theorem mode_relaxation_rate_linear_in_wave_number (hbs mes vss qs Ds rhos Vs : ℝ) (hhbs : 0 < hbs) (hmes : 0 < mes) (hvss : 0 < vss)
    (hqs : 0 < qs) (hDs : 0 < Ds) (hrhos : 0 < rhos) (hVs : 0 < Vs) :
    4 * π / hbs * (hbs * Ds ^ 2 * qs / (2 * rhos * Vs * vss)) * Vs * mes ^ 2 * vss / (4 * π ^ 2 * hbs ^ 3) = Ds ^ 2 * mes ^ 2 * qs / (2 * π * rhos * hbs ^ 3) := by
  field_simp

/-- The product of the mode density Vq²/(2π²), the phonon energy ħvₛq and the relaxation rate D²m²q/(2πρħ³) equals VD²m²vₛ/(4π³ρħ²) times q⁴. -/
theorem heat_flow_weight_quartic_in_wave_number (hbs mes vss qs Ds rhos Vs : ℝ) (hhbs : 0 < hbs) (hmes : 0 < mes) (hvss : 0 < vss)
    (hqs : 0 < qs) (hDs : 0 < Ds) (hrhos : 0 < rhos) (hVs : 0 < Vs) :
    Vs / (2 * π ^ 2) * qs ^ 2 * hbs * vss * qs * Ds ^ 2 * mes ^ 2 * qs / (2 * π * rhos * hbs ^ 3) = Vs * Ds ^ 2 * mes ^ 2 * vss / (4 * π ^ 3 * rhos * hbs ^ 2) * qs ^ 4 := by
  field_simp
  ring

/-- For q = k_F and a sound velocity equal to a quarter of the Fermi velocity ħk_F/m, the energy ε₊ equals 9/16 of the Fermi energy ħ²k_F²/(2m). -/
theorem upper_energy_is_nine_sixteenths_of_fermi_energy (hbs mes kfs : ℝ) (hhbs : 0 < hbs) (hmes : 0 < mes) (hkfs : 0 < kfs) :
    hbs ^ 2 / (2 * mes) * (kfs / 2 + mes * (hbs * kfs / (4 * mes)) / hbs) ^ 2 = 9 / 16 * hbs ^ 2 * kfs ^ 2 / (2 * mes) := by
  field_simp
  ring

end ElectronPhononCoolingOfAClean
